import Mathlib

/-!
# The Kratzer potential of a diatomic molecule and the leading vibrational term of its levels

Two atoms with reduced mass μ interact through the Kratzer potential V(r) = −2D(a/r − a²/(2r²)), where r is their distance, D > 0 the well depth and a > 0 the equilibrium distance. The symbol xi is the relative stretch r/a − 1, so a/r = 1/(1 + xi).

With zero electronic and spin angular momenta, the nonrelativistic Schrödinger equation gives the bound levels E = −Dg²/(w + √(y + g²))², measured from the separated atoms at rest. This formula is taken as given here. In it g = √(2μDa²)/ħ, w = v + ½ for the vibrational quantum number v, and y = (J + ½)² for the rotational quantum number J. With s = 1/g it reads E/D = −1/(s·w + √(1 + s²·y))². The derivative is taken with respect to s at fixed w and y.
-/

open Real

namespace TheKratzerPotentialOfADiatomic

/-- For a stretched bond, xi > 0, the Kratzer potential in units of the well depth, V/D, equals −1 + (xi/(1 + xi))². -/
theorem kratzer_potential_completed_square (xi : ℝ) (hxi : 0 < xi) :
    (-2) * (1 / (1 + xi) - 1 / (2 * (1 + xi) ^ 2)) = (-1) + (xi / (1 + xi)) ^ 2 := by
  field_simp
  ring

/-- For positive w and y, the derivative of the level expression E/D with respect to s = 1/g at s = 0 is 2w. That is, the coefficient of 1/g in E/D at large g is 2(v + ½), independent of J. -/
theorem kratzer_level_first_order_coefficient_eq_two_w (w y : ℝ) (hw : 0 < w) (hy : 0 < y) (hne : (0 * w + √(1 + 0 ^ 2 * y)) ^ 2 ≠ 0) :
    deriv (fun s ↦ (-1) / (s * w + √(1 + s ^ 2 * y)) ^ 2) 0 = 2 * w := by
  have hder : HasDerivAt (fun s ↦ (-1) / (s * w + √(1 + s ^ 2 * y)) ^ 2) _ 0 :=
    (hasDerivAt_const _ (-1)).fun_div ((((hasDerivAt_id' _).mul_const w).fun_add (((((hasDerivAt_id' _).fun_pow 2).mul_const y).const_add 1).sqrt (by positivity))).fun_pow 2) (by positivity)
  rw [hder.deriv]
  norm_num

end TheKratzerPotentialOfADiatomic
